import Mathlib

/-!
# Decay ratio and prefactor for the inverse overlap matrix of atomic orbitals

Real, normalised atomic orbitals have an overlap matrix S that vanishes between atoms more than one bond apart. Its spectrum has lowest and highest points a and b, with 0 < a < b and condition number κ = b/a. In the theorems u = √a and v = √b, and x stands for a spectral value of the rescaled matrix X = (a + b − 2S)/(b − a). Put q = (v − u)/(v + u) and c = (v + u)²/4. Writing S = c(1 − 2qX + q²) leads to the Chebyshev expansion S⁻¹ = [1 + 2 Σ qᵏ Tₖ(X)]/√(ab), summed over k ≥ 1. For orbitals d bonds apart the terms with k < d vanish, so the element of S⁻¹ is at most Cqᵈ in magnitude, with C = 2/(√(ab)(1 − q)). The theorems check algebraic steps of this derivation.
-/

open Real

namespace DecayRatioAndPrefactorForThe

/-- For positive u, v and x, the quadratic c(1 − 2qx + q²) equals (a + b)/2 − (b − a)x/2, the spectral value of S that corresponds to the value x of X. -/
theorem overlap_eigenvalue_eq_generating_quadratic (u v x : ℝ) (hu : 0 < u) (hv : 0 < v) (hx : 0 < x) :
    (v + u) ^ 2 / 4 * (1 - 2 * x * (v - u) / (v + u) + ((v - u) / (v + u)) ^ 2) = (u ^ 2 + v ^ 2) / 2 - (v ^ 2 - u ^ 2) * x / 2 := by
  field_simp
  ring

/-- The product c(1 − q²) equals uv = √(ab), the geometric mean of the lowest and highest points of the overlap spectrum. -/
theorem scale_mul_one_sub_ratio_sq_eq_geometric_mean (u v : ℝ) (hu : 0 < u) (hv : 0 < v) :
    (v + u) ^ 2 / 4 * (1 - ((v - u) / (v + u)) ^ 2) = u * v := by
  field_simp
  ring

/-- The prefactor C = 2/(√(ab)(1 − q)), with its denominator assumed nonzero, equals (1 + u/v)/u², that is (1 + 1/√κ)/a. -/
theorem inverse_overlap_prefactor_in_terms_of_condition_number (u v : ℝ) (hu : 0 < u) (hv : 0 < v) (hne : u * v * (1 - (v - u) / (v + u)) ≠ 0) :
    2 / (u * v * (1 - (v - u) / (v + u))) = (1 + u / v) / u ^ 2 := by
  grind

end DecayRatioAndPrefactorForThe
